import Mathlib

/-!
# Electron temperature near the cold end of a long metal resistor

A voltage heats the electrons of a long metal film whose phonons and end contacts stay at a fixed lower temperature Tph. The electrons have a local temperature T, the resistivity is constant, and heat conduction by electrons follows the Wiedemann–Franz law. The power passed to the phonons per unit volume is proportional to T⁵ − Tph⁵. Far from the contacts T has the uniform value Te.

The symbol s is the ratio T/Te, and u is its square, (T/Te)². With the distance from a contact measured in a suitable fixed length, the steady heat balance reads u″ = u^(5/2) − 1, where primes are derivatives with respect to that scaled distance. Integrating once, with u = 1 and u′ = 0 deep inside the film, gives ½u′² = (2/7)u^(7/2) − u + 5/7.
-/

open Real

namespace ElectronTemperatureNearTheColdEnd

/-- For u > 0, the derivative of (2/7)u^(7/2) − u + 5/7 with respect to u is u^(5/2) − 1, the right-hand side of the scaled heat balance. -/
theorem deriv_half_gradient_sq_eq_heat_balance_rhs (u : ℝ) (hu : 0 < u) :
    deriv (fun u ↦ 2 / 7 * (√u) ^ 7 - u + 5 / 7) u = (√u) ^ 5 - 1 := by
  have hder : HasDerivAt (fun u ↦ 2 / 7 * (√u) ^ 7 - u + 5 / 7) _ u :=
    (((((hasDerivAt_id' _).sqrt (by positivity)).fun_pow 7).const_mul (2 / 7)).fun_sub (hasDerivAt_id' _)).add_const (5 / 7)
  rw [hder.deriv]
  field_simp
  ring

/-- The polynomial 2s⁷ − 7s² + 5, which is seven times the expression for ½u′² at u = s², equals (1 − s)² times a polynomial of fifth degree in the temperature ratio s. -/
theorem gradient_polynomial_factors_one_sub_s_sq (s : ℝ) (hs : 0 < s) :
    2 * s ^ 7 - 7 * s ^ 2 + 5 = (1 - s) ^ 2 * (2 * s ^ 5 + 4 * s ^ 4 + 6 * s ^ 3 + 8 * s ^ 2 + 10 * s + 5) := by
  ring

end ElectronTemperatureNearTheColdEnd
